import Mathlib

/-!
# Hydroxide order of electroless copper deposition with glycolate and hydroxo-complex equilibria

In electroless copper plating, formaldehyde is oxidised only as methylene glycolate, and a copper complex is reducible only without bound hydroxide. Both half-reactions are first order in their reactive species, follow Tafel laws, and carry equal currents at the mixed potential; the rate is proportional to this current. Surface concentrations equal bulk equilibrium values; activities equal concentrations (in mol/L).

Symbols: u, hydroxide concentration; Ks, glycolate formation constant; Bs, the complex's hydroxide binding constant; sa and sc, anodic and cathodic Tafel slopes per decade (all five positive); th_s = sa/(sa+sc); f_s = Ks·u/(1+Ks·u), glycolate fraction; x_s = Bs·u/(1+Bs·u), hydroxo fraction of copper; n_s, hydroxide order d ln(rate)/d ln u; s_s, mixed-potential shift per pH unit. The formulas for n_s and s_s enter as hypotheses. log is the natural logarithm, and u·d/du is the derivative with respect to ln u.
-/

open Real

namespace HydroxideOrderOfElectrolessCopperDeposition

/-- The weight th_s divided by the anodic Tafel slope equals the complementary weight 1 − th_s divided by the cathodic Tafel slope. -/
theorem tafel_weights_over_slopes_equal (sa sc th_s : ℝ) (hsa : 0 < sa) (hsc : 0 < sc) (eth_s : th_s = sa / (sa + sc)) :
    th_s / sa = (1 - th_s) / sc := by
  subst eth_s
  field_simp
  ring

/-- The logarithm of the glycolate fraction has derivative 1 − f_s with respect to ln u. -/
theorem hydroxide_order_of_glycolate_fraction (u Ks f_s : ℝ) (hu : 0 < u) (hKs : 0 < Ks) (ef_s : f_s = Ks * u / (1 + Ks * u)) :
    u * deriv (fun u ↦ log (Ks * u / (1 + Ks * u))) u = 1 - f_s := by
  subst ef_s
  have hder : HasDerivAt (fun u ↦ log (Ks * u / (1 + Ks * u))) _ u :=
    (((hasDerivAt_id' _).const_mul Ks).fun_div (((hasDerivAt_id' _).const_mul Ks).const_add 1) (by positivity)).log (by positivity)
  rw [hder.deriv]
  field_simp

/-- The logarithm of the reducible copper fraction 1/(1 + Bs·u) has derivative −x_s with respect to ln u. -/
theorem hydroxide_order_of_reducible_copper_fraction (u Bs x_s : ℝ) (hu : 0 < u) (hBs : 0 < Bs) (ex_s : x_s = Bs * u / (1 + Bs * u)) :
    u * deriv (fun u ↦ log (1 / (1 + Bs * u))) u = -x_s := by
  subst ex_s
  have hder : HasDerivAt (fun u ↦ log (1 / (1 + Bs * u))) _ u :=
    ((hasDerivAt_const _ 1).fun_div (((hasDerivAt_id' _).const_mul Bs).const_add 1) (by positivity)).log (by positivity)
  rw [hder.deriv]
  field_simp
  ring

/-- Written with the glycolate and hydroxo fractions, the formula for the hydroxide order of the plating rate becomes th_s·(1 − f_s) − (1 − th_s)·x_s. -/
theorem plating_order_in_terms_of_fractions (u Ks Bs sa sc f_s th_s n_s x_s : ℝ) (hu : 0 < u) (hKs : 0 < Ks) (hBs : 0 < Bs)
    (hsa : 0 < sa) (hsc : 0 < sc) (ef_s : f_s = Ks * u / (1 + Ks * u))
    (eth_s : th_s = sa / (sa + sc))
    (en_s : n_s = th_s / (1 + Ks * u) - (1 - th_s) * Bs * u / (1 + Bs * u))
    (ex_s : x_s = Bs * u / (1 + Bs * u)) :
    n_s = th_s * (1 - f_s) - (1 - th_s) * x_s := by
  subst ex_s en_s eth_s ef_s
  field_simp
  ring

/-- Take sa·sc/(sa + sc) times the natural logarithm of the ratio of the reducible copper fraction to the glycolate fraction. Its derivative with respect to ln u equals the mixed-potential shift s_s = −sa·sc/(sa + sc)·(1 − f_s + x_s). -/
theorem mixed_potential_shift_per_ph_unit (u Ks Bs sa sc f_s x_s s_s : ℝ) (hu : 0 < u) (hKs : 0 < Ks) (hBs : 0 < Bs) (hsa : 0 < sa)
    (hsc : 0 < sc) (ef_s : f_s = Ks * u / (1 + Ks * u)) (ex_s : x_s = Bs * u / (1 + Bs * u))
    (es_s : s_s = (-sa) * sc / (sa + sc) * (1 - f_s + x_s)) :
    u * deriv (fun u ↦ sa * sc / (sa + sc) * log (1 / ((1 + Bs * u) * (Ks * u / (1 + Ks * u))))) u = s_s := by
  subst es_s ex_s ef_s
  have hder : HasDerivAt (fun u ↦ sa * sc / (sa + sc) * log (1 / ((1 + Bs * u) * (Ks * u / (1 + Ks * u))))) _ u :=
    (((hasDerivAt_const _ 1).fun_div ((((hasDerivAt_id' _).const_mul Bs).const_add 1).fun_mul (((hasDerivAt_id' _).const_mul Ks).fun_div (((hasDerivAt_id' _).const_mul Ks).const_add 1) (by positivity))) (by positivity)).log (by positivity)).const_mul (sa * sc / (sa + sc))
  rw [hder.deriv]
  field_simp
  ring

/-- The derivative of the hydroxide order with respect to ln u is −th_s·f_s·(1 − f_s) − (1 − th_s)·x_s·(1 − x_s). -/
theorem derivative_of_plating_order_in_log_hydroxide (u Ks Bs sa sc f_s th_s x_s : ℝ) (hu : 0 < u) (hKs : 0 < Ks) (hBs : 0 < Bs)
    (hsa : 0 < sa) (hsc : 0 < sc) (ef_s : f_s = Ks * u / (1 + Ks * u))
    (eth_s : th_s = sa / (sa + sc)) (ex_s : x_s = Bs * u / (1 + Bs * u)) :
    u * deriv (fun u ↦ sa / (sa + sc) / (1 + Ks * u) - (1 - sa / (sa + sc)) * Bs * u / (1 + Bs * u)) u = (-th_s) * f_s * (1 - f_s) - (1 - th_s) * x_s * (1 - x_s) := by
  subst ex_s eth_s ef_s
  have hder : HasDerivAt (fun u ↦ sa / (sa + sc) / (1 + Ks * u) - (1 - sa / (sa + sc)) * Bs * u / (1 + Bs * u)) _ u :=
    ((hasDerivAt_const _ (sa / (sa + sc))).fun_div (((hasDerivAt_id' _).const_mul Ks).const_add 1) (by positivity)).fun_sub (((hasDerivAt_id' _).const_mul ((1 - sa / (sa + sc)) * Bs)).fun_div (((hasDerivAt_id' _).const_mul Bs).const_add 1) (by positivity))
  rw [hder.deriv]
  field_simp
  ring

/-- The negative of the hydroxide order, multiplied by (1 + Ks·u)(1 + Bs·u), equals the quadratic (1 − th_s)·Ks·Bs·u² − (2·th_s − 1)·Bs·u − th_s in the hydroxide concentration. -/
theorem plating_order_with_cleared_denominators_is_quadratic (u Ks Bs sa sc th_s n_s : ℝ) (hu : 0 < u) (hKs : 0 < Ks) (hBs : 0 < Bs) (hsa : 0 < sa)
    (hsc : 0 < sc) (eth_s : th_s = sa / (sa + sc))
    (en_s : n_s = th_s / (1 + Ks * u) - (1 - th_s) * Bs * u / (1 + Bs * u)) :
    (-n_s) * (1 + Ks * u) * (1 + Bs * u) = (1 - th_s) * Ks * Bs * u ^ 2 - (2 * th_s - 1) * Bs * u - th_s := by
  subst en_s eth_s
  field_simp
  ring

/-- The hydroxide order minus the ratio of the mixed-potential shift to the anodic Tafel slope equals 1 − f_s, the fraction of formaldehyde that is not ionised. -/
theorem neutral_glycol_fraction_from_order_and_potential_shift (u Ks Bs sa sc f_s th_s n_s x_s s_s : ℝ) (hu : 0 < u) (hKs : 0 < Ks) (hBs : 0 < Bs)
    (hsa : 0 < sa) (hsc : 0 < sc) (ef_s : f_s = Ks * u / (1 + Ks * u))
    (eth_s : th_s = sa / (sa + sc))
    (en_s : n_s = th_s / (1 + Ks * u) - (1 - th_s) * Bs * u / (1 + Bs * u))
    (ex_s : x_s = Bs * u / (1 + Bs * u))
    (es_s : s_s = (-sa) * sc / (sa + sc) * (1 - f_s + x_s)) :
    n_s - s_s / sa = 1 - f_s := by
  subst es_s ex_s en_s eth_s ef_s
  field_simp
  ring

/-- The negative of the hydroxide order minus the ratio of the mixed-potential shift to the cathodic Tafel slope equals the hydroxo fraction of copper. -/
theorem hydroxo_fraction_from_order_and_potential_shift (u Ks Bs sa sc th_s n_s f_s x_s s_s : ℝ) (hu : 0 < u) (hKs : 0 < Ks) (hBs : 0 < Bs)
    (hsa : 0 < sa) (hsc : 0 < sc) (eth_s : th_s = sa / (sa + sc))
    (en_s : n_s = th_s / (1 + Ks * u) - (1 - th_s) * Bs * u / (1 + Bs * u))
    (ef_s : f_s = Ks * u / (1 + Ks * u)) (ex_s : x_s = Bs * u / (1 + Bs * u))
    (es_s : s_s = (-sa) * sc / (sa + sc) * (1 - f_s + x_s)) :
    (-n_s) - s_s / sc = x_s := by
  subst es_s ex_s ef_s en_s eth_s
  field_simp
  ring

/-- The apparent glycolate fraction 1 − n_s/th_s, inferred from the order when hydroxide binding to copper is ignored, equals the true glycolate fraction plus sc/sa times the hydroxo fraction. -/
theorem apparent_glycolate_fraction_when_hydroxo_complex_ignored (u Ks Bs sa sc f_s th_s n_s x_s : ℝ) (hu : 0 < u) (hKs : 0 < Ks) (hBs : 0 < Bs)
    (hsa : 0 < sa) (hsc : 0 < sc) (ef_s : f_s = Ks * u / (1 + Ks * u))
    (eth_s : th_s = sa / (sa + sc))
    (en_s : n_s = th_s / (1 + Ks * u) - (1 - th_s) * Bs * u / (1 + Bs * u))
    (ex_s : x_s = Bs * u / (1 + Bs * u)) :
    1 - n_s / th_s = f_s + sc / sa * x_s := by
  subst ex_s en_s eth_s ef_s
  field_simp
  ring

end HydroxideOrderOfElectrolessCopperDeposition
